import Mathlib

/-!
# Calculus steps for Brown's single-domain theorem in a ferromagnetic sphere

Brown's theorem compares the magnetostatic energy that a non-uniform magnetisation can save in a homogeneous ferromagnetic sphere with the exchange energy it costs. These are calculus steps from that comparison.

The sphere has radius Rs and lies alone in non-magnetic space, without applied field (SI units). For uniform magnetisation of magnitude M0, the magnetic scalar potential is M0·r·cos(th)/3 inside and M0·Rs³·cos(th)/(3r²) outside, where r is the distance from the centre and th the angle from the magnetisation direction. The field is minus the potential's gradient.

The exchange cost is bounded using the smallest positive eigenvalue k² of −∇² with zero normal derivative at the surface. With x = k·Rs, this boundary condition reads jₙ′(x) = 0, where jₙ are the spherical Bessel functions: j₀(x) = (sin x)/x and j₁(x) = (sin x − x cos x)/x². The symbol gfun denotes 2x cos x + (x² − 2) sin x.
-/

open Real

namespace CalculusStepsForBrownSSingle

/-- For positive th, Rs and M0, the radial derivative of the inner potential minus that of the outer potential at r = Rs equals M0·cos(th). That is, the radial field just outside the uniformly magnetised sphere minus that just inside equals the radial component of the magnetisation. -/
theorem uniform_sphere_radial_field_jump_eq_radial_magnetisation (th Rs M0 : ℝ) (hth : 0 < th) (hRs : 0 < Rs) (hM0 : 0 < M0) :
    deriv (fun r ↦ M0 * r * cos th / 3) Rs - deriv (fun r ↦ M0 * Rs ^ 3 * cos th / (3 * r ^ 2)) Rs = M0 * cos th := by
  have hder1 : HasDerivAt (fun r ↦ M0 * r * cos th / 3) _ Rs :=
    (((hasDerivAt_id' _).const_mul M0).mul_const (cos th)).div_const 3
  have hder2 : HasDerivAt (fun r ↦ M0 * Rs ^ 3 * cos th / (3 * r ^ 2)) _ Rs :=
    (hasDerivAt_const _ (M0 * Rs ^ 3 * cos th)).fun_div (((hasDerivAt_id' _).fun_pow 2).const_mul 3) (by positivity)
  rw [hder1.deriv, hder2.deriv]
  field_simp
  ring

/-- For x > 0, the spherical Bessel function j₀(x) = (sin x)/x has the derivative −(sin x − x cos x)/x². -/
theorem deriv_spherical_bessel_j0 (x : ℝ) (hx : 0 < x) :
    deriv (fun x ↦ sin x / x) x = (-(sin x - x * cos x)) / x ^ 2 := by
  have hder : HasDerivAt (fun x ↦ sin x / x) _ x :=
    (hasDerivAt_id' _).sin.fun_div (hasDerivAt_id' _) (by positivity)
  rw [hder.deriv]
  ring

/-- For x > 0, the spherical Bessel function j₁(x) = (sin x − x cos x)/x² has the derivative gfun/x³, where gfun = 2x cos x + (x² − 2) sin x. -/
theorem deriv_spherical_bessel_j1 (x gfun : ℝ) (hx : 0 < x) (egfun : gfun = 2 * x * cos x + (x ^ 2 - 2) * sin x) :
    deriv (fun x ↦ (sin x - x * cos x) / x ^ 2) x = gfun / x ^ 3 := by
  subst egfun
  have hder : HasDerivAt (fun x ↦ (sin x - x * cos x) / x ^ 2) _ x :=
    ((hasDerivAt_id' _).sin.fun_sub ((hasDerivAt_id' _).fun_mul (hasDerivAt_id' _).cos)).fun_div ((hasDerivAt_id' _).fun_pow 2) (by positivity)
  rw [hder.deriv]
  field_simp
  ring

/-- For x > 0, the function sin x − x cos x, which is the numerator of −j₀′(x), has the derivative x sin x. -/
theorem deriv_sin_sub_x_mul_cos (x : ℝ) (hx : 0 < x) :
    deriv (fun x ↦ sin x - x * cos x) x = x * sin x := by
  have hder : HasDerivAt (fun x ↦ sin x - x * cos x) _ x :=
    (hasDerivAt_id' _).sin.fun_sub ((hasDerivAt_id' _).fun_mul (hasDerivAt_id' _).cos)
  rw [hder.deriv]
  ring

end CalculusStepsForBrownSSingle
